import Mathlib

/-!
# A sum rule for Pauling's exchange coefficients

Consider 2n electrons, one per site, with spins in units of ħ. A structure is a product of n singlet pairs using each site once. Superposing two structures R and R′ gives closed loops of links, called islands. A fixed site i lies in an island of 2m sites.

The spin exchange operator Pᵢⱼ = 1/2 + 2 Sᵢ·Sⱼ defines the coefficients fᵢⱼ = −⟨R|Pᵢⱼ|R′⟩/⟨R|R′⟩. Two premises are used. First, total spin zero makes the sum of Sᵢ·Sⱼ over j ≠ i act on a structure as −3/4. Second, Pauling's rules give fᵢⱼ = +1 for sites an odd number of links apart in one island, −2 for an even number, and −1/2 for different islands.

The theorems verify the algebra of summing fᵢⱼ over j ≠ i in both ways, treating n and m as positive real numbers.
-/

open Real

namespace ASumRuleForPaulingS

/-- The contribution −1/2 from each of the 2n − 1 other sites and the contribution 3/2 from total spin zero add up to 2 − n. -/
theorem exchange_coefficient_sum_from_total_spin_zero (n : ℝ) (hn : 0 < n) :
    (-(2 * n - 1)) / 2 + 3 / 2 = 2 - n := by
  ring

/-- Counting +1 for each of the m sites at odd distance from site i, −2 for each of the m − 1 other sites at even distance, and −1/2 for each of the 2n − 2m sites outside its island gives 2 − n, whatever the size of the island. -/
theorem exchange_coefficient_sum_from_pauling_rules (m n : ℝ) (hm : 0 < m) (hn : 0 < n) :
    m - 2 * (m - 1) - (2 * n - 2 * m) / 2 = 2 - n := by
  ring

end ASumRuleForPaulingS
